import Mathlib

/-!
# Alloy composition shift from unequal precursor losses

Two precursors supply the group-III metals A and B to an alloy film in steady growth, and the film contains no other group-III metal. The supplied fraction u is the share of A among the supplied metal atoms; only in logit_derivative is u the share of A among the group-III atoms of the film. The efficiency of a metal is the fraction of its supplied atoms that stay in the film. r is the efficiency of A divided by that of B, taken as independent of u, and d = ln r. The solid fraction of A is then r u/(1 − u + r u).

Prereactions remove metal from a gas parcel of constant volume, and t is the time since the inlet. k is the constant rate coefficient of the loss, first order in the metal density in first_order_survival_rate and second order in second_order_loss_rate. n0 is the density of A at the inlet.
-/

open Real

namespace AlloyCompositionShiftFromUnequalPrecursor

/-- The surviving fraction exp(−k t) of a metal changes in time at the rate −k times itself. -/
theorem first_order_survival_rate (k t : ℝ) (hk : 0 < k) (ht : 0 < t) :
    deriv (fun t ↦ exp ((-k) * t)) t = (-k) * exp ((-k) * t) := by
  have hder : HasDerivAt (fun t ↦ exp ((-k) * t)) _ t :=
    ((hasDerivAt_id' _).const_mul (-k)).exp
  rw [hder.deriv]
  ring

/-- The solid fraction of A minus its supplied fraction equals (r − 1) u (1 − u)/(1 − u + r u). -/
theorem composition_error_eq (r u : ℝ) (hr : 0 < r) (hu : 0 < u) (hne : 1 - u + r * u ≠ 0) :
    r * u / (1 - u + r * u) - u = (r - 1) * u * (1 - u) / (1 - u + r * u) := by
  field_simp
  ring

/-- The derivative of the solid fraction of A with respect to d, taken at d = 0, is u (1 − u). -/
theorem solid_fraction_derivative_at_zero_shift (u : ℝ) (hu : 0 < u) (hne : 1 - u + u * exp 0 ≠ 0) :
    deriv (fun d ↦ u * exp d / (1 - u + u * exp d)) 0 = u * (1 - u) := by
  have hder : HasDerivAt (fun d ↦ u * exp d / (1 - u + u * exp d)) _ 0 :=
    ((hasDerivAt_id' _).exp.const_mul u).fun_div (((hasDerivAt_id' _).exp.const_mul u).const_add (1 - u)) (by positivity)
  rw [hder.deriv]
  simp
  ring

/-- The ratio of solid to supplied fraction of A, r/(1 + (r − 1) u), has the derivative −r (r − 1)/(1 + (r − 1) u)² with respect to the supplied fraction. -/
theorem solid_to_supplied_ratio_derivative (r u : ℝ) (hr : 0 < r) (hu : 0 < u) (hne : 1 + (r - 1) * u ≠ 0)
    (hne1 : (1 + (r - 1) * u) ^ 2 ≠ 0) :
    deriv (fun u ↦ r / (1 + (r - 1) * u)) u = (-r) * (r - 1) / (1 + (r - 1) * u) ^ 2 := by
  have hder : HasDerivAt (fun u ↦ r / (1 + (r - 1) * u)) _ u :=
    (hasDerivAt_const _ r).fun_div (((hasDerivAt_id' _).const_mul (r - 1)).const_add 1) hne
  rw [hder.deriv]
  ring

/-- The density n0/(1 + k n0 t) of metal A changes in time at the rate −k times its own square. -/
theorem second_order_loss_rate (k t n0 : ℝ) (hk : 0 < k) (ht : 0 < t) (hn0 : 0 < n0) :
    deriv (fun t ↦ n0 / (1 + k * n0 * t)) t = (-k) * (n0 / (1 + k * n0 * t)) ^ 2 := by
  have hder : HasDerivAt (fun t ↦ n0 / (1 + k * n0 * t)) _ t :=
    (hasDerivAt_const _ n0).fun_div (((hasDerivAt_id' _).const_mul (k * n0)).const_add 1) (by positivity)
  rw [hder.deriv]
  field_simp
  ring

/-- The derivative of ln[u/(1 − u)] with respect to the solid fraction u is 1/(u (1 − u)). -/
theorem logit_derivative (u : ℝ) (hu : 0 < u) (hne : 1 - u ≠ 0) (hne1 : u * (1 - u) ≠ 0) :
    deriv (fun u ↦ log (u / (1 - u))) u = 1 / (u * (1 - u)) := by
  have hder : HasDerivAt (fun u ↦ log (u / (1 - u))) _ u :=
    ((hasDerivAt_id' _).fun_div ((hasDerivAt_id' _).const_sub 1) hne).log (by positivity)
  rw [hder.deriv]
  field_simp
  ring

end AlloyCompositionShiftFromUnequalPrecursor
